import Mathlib

/-!
# Ion-activated film growth with site-limited radical sticking

Ions open covered sites on a film surface; radicals attach only at open sites, each adding one growth unit and covering the site again. Arrivals are independent, fluxes are constant, and nothing else changes sites. With n sites per area, the open fraction θ obeys n·dθ/dt = a(1−θ)−bθ, t being time. Here a is the ion flux times y, the mean sites opened per ion on a fully covered surface; b is the radical flux times s, the sticking probability at open sites. th0, tht and ths = a/(a+b) are the initial, time-t and steady open fractions; Rg = ab/(a+b) is the steady growth flux. kap is a wafer's edge-to-centre ion flux ratio. From growth fluxes r1, r2 at ion fluxes j1, j2 and fixed radical flux, yf and bf are the inferred y and b; k rescales r1 and r2.
-/

open Real

namespace IonActivatedFilmGrowthWithSite

/-- The open fraction tht = ths + (th0 − ths)·exp(−(a + b)t/n) satisfies the site balance for t > 0: n times its time derivative equals the opening flux a(1 − tht) minus the closing flux b·tht. -/
theorem exponential_relaxation_satisfies_site_balance (a b n t th0 ths tht : ℝ) (ha : 0 < a) (hb : 0 < b) (hn : 0 < n) (ht : 0 < t)
    (hth0 : 0 < th0) (eths : ths = a / (a + b))
    (etht : tht = ths + (th0 - ths) * exp ((-(a + b)) * t / n)) :
    n * deriv (fun t ↦ a / (a + b) + (th0 - a / (a + b)) * exp ((-(a + b)) * t / n)) t = a * (1 - tht) - b * tht := by
  subst etht eths
  have hder : HasDerivAt (fun t ↦ a / (a + b) + (th0 - a / (a + b)) * exp ((-(a + b)) * t / n)) _ t :=
    ((((hasDerivAt_id' _).const_mul (-(a + b))).div_const n).exp.const_mul (th0 - a / (a + b))).const_add (a / (a + b))
  rw [hder.deriv]
  field_simp
  ring

/-- At t = 0 the exponentially relaxing open fraction takes the value th0. -/
theorem exponential_relaxation_starts_at_initial_open_fraction (a b n th0 : ℝ) (ha : 0 < a) (hb : 0 < b) (hn : 0 < n) (hth0 : 0 < th0) :
    a / (a + b) + (th0 - a / (a + b)) * exp ((-(a + b)) * 0 / n) = th0 := by
  norm_num

/-- The steady flux of site openings, a(1 − ths), equals the steady growth flux Rg. -/
theorem steady_opening_flux_eq_growth_flux (a b Rg ths : ℝ) (ha : 0 < a) (hb : 0 < b) (eRg : Rg = a * b / (a + b))
    (eths : ths = a / (a + b)) :
    a * (1 - ths) = Rg := by
  subst eths eRg
  field_simp
  ring

/-- The effective sticking probability relative to s, which is Rg/b, and the growth yield per ion relative to y, which is Rg/a, add up to 1. -/
theorem relative_sticking_and_relative_ion_yield_sum_to_one (a b Rg : ℝ) (ha : 0 < a) (hb : 0 < b) (eRg : Rg = a * b / (a + b)) :
    Rg / b + Rg / a = 1 := by
  subst eRg
  field_simp

/-- The relative shortfall of the steady growth flux from the ion-limited value a equals the steady open fraction ths. -/
theorem shortfall_from_ion_limit_eq_open_fraction (a b Rg ths : ℝ) (ha : 0 < a) (hb : 0 < b) (eRg : Rg = a * b / (a + b))
    (eths : ths = a / (a + b)) :
    (a - Rg) / a = ths := by
  subst eths eRg
  field_simp
  ring

/-- The relative shortfall of the steady growth flux from the radical-limited value b equals the steady coverage 1 − ths. -/
theorem shortfall_from_radical_limit_eq_coverage (a b Rg ths : ℝ) (ha : 0 < a) (hb : 0 < b) (eRg : Rg = a * b / (a + b))
    (eths : ths = a / (a + b)) :
    (b - Rg) / b = 1 - ths := by
  subst eths eRg
  field_simp

/-- The order of growth in the ion flux, (a/Rg)·∂Rg/∂a at fixed b, equals the steady coverage 1 − ths. -/
theorem growth_order_in_ion_flux_eq_coverage (a b Rg ths : ℝ) (ha : 0 < a) (hb : 0 < b) (eRg : Rg = a * b / (a + b))
    (eths : ths = a / (a + b)) :
    a * deriv (fun a ↦ a * b / (a + b)) a / Rg = 1 - ths := by
  subst eths eRg
  have hder : HasDerivAt (fun a ↦ a * b / (a + b)) _ a :=
    ((hasDerivAt_id' _).mul_const b).fun_div ((hasDerivAt_id' _).add_const b) (by positivity)
  rw [hder.deriv]
  field_simp

/-- The order of growth in the radical flux, (b/Rg)·∂Rg/∂b at fixed a, equals the steady open fraction ths. -/
theorem growth_order_in_radical_flux_eq_open_fraction (a b Rg ths : ℝ) (ha : 0 < a) (hb : 0 < b) (eRg : Rg = a * b / (a + b))
    (eths : ths = a / (a + b)) :
    b * deriv (fun b ↦ a * b / (a + b)) b / Rg = ths := by
  subst eths eRg
  have hder : HasDerivAt (fun b ↦ a * b / (a + b)) _ b :=
    ((hasDerivAt_id' _).const_mul a).fun_div ((hasDerivAt_id' _).const_add a) (by positivity)
  rw [hder.deriv]
  field_simp
  ring

/-- Doubling the ion flux at fixed radical flux multiplies the steady growth flux by 2/(1 + ths), where ths is the open fraction before the change. -/
theorem growth_gain_on_doubling_ion_flux (a b Rg ths : ℝ) (ha : 0 < a) (hb : 0 < b) (eRg : Rg = a * b / (a + b))
    (eths : ths = a / (a + b)) :
    2 * a * b / (2 * a + b) / Rg = 2 / (1 + ths) := by
  subst eths eRg
  field_simp
  ring

/-- With a at the wafer centre, kap·a at the edge and the same b at both, the relative drop in steady growth flux from centre to edge is (1 − kap)/(1 + kap·a/b). -/
theorem relative_growth_drop_at_wafer_edge (a b kap Rg : ℝ) (ha : 0 < a) (hb : 0 < b) (hkap : 0 < kap) (eRg : Rg = a * b / (a + b)) :
    1 - kap * a * b / (kap * a + b) / Rg = (1 - kap) / (1 + kap * a / b) := by
  subst eRg
  field_simp
  ring

/-- Multiplying both growth fluxes r1 and r2 by k > 0 multiplies the inferred number of sites opened per ion, yf = (1/j1 − 1/j2)/(1/r1 − 1/r2), by k. -/
theorem inferred_opening_yield_scales_with_growth_fluxes (k j1 j2 r1 r2 yf : ℝ) (hk : 0 < k) (hj1 : 0 < j1) (hj2 : 0 < j2) (hr1 : 0 < r1)
    (hr2 : 0 < r2) (hne : 1 / r1 - 1 / r2 ≠ 0) (hne1 : 1 / (k * r1) - 1 / (k * r2) ≠ 0)
    (eyf : yf = (1 / j1 - 1 / j2) / (1 / r1 - 1 / r2)) :
    (1 / j1 - 1 / j2) / (1 / (k * r1) - 1 / (k * r2)) = k * yf := by
  subst eyf
  field_simp

/-- Multiplying both growth fluxes r1 and r2 by k > 0 multiplies the inferred radical-limited growth flux, bf = (j2 − j1)/(j2/r2 − j1/r1), by k. -/
theorem inferred_radical_limited_flux_scales_with_growth_fluxes (k j1 j2 r1 r2 bf : ℝ) (hk : 0 < k) (hj1 : 0 < j1) (hj2 : 0 < j2) (hr1 : 0 < r1)
    (hr2 : 0 < r2) (hne : j2 / r2 - j1 / r1 ≠ 0) (hne1 : j2 / (k * r2) - j1 / (k * r1) ≠ 0)
    (ebf : bf = (j2 - j1) / (j2 / r2 - j1 / r1)) :
    (j2 - j1) / (j2 / (k * r2) - j1 / (k * r1)) = k * bf := by
  subst ebf
  field_simp

end IonActivatedFilmGrowthWithSite
